import Mathlib

/-!
# Hubbard double counting and screening of charge transfer in a bond-orbital model of SiC

In a tight-binding model, an atom with qa electrons and reference count qb costs the penalty (Us/2)(qa − qb)², where Us is the Hubbard U; self-consistency shifts its levels by Us(qa − qb). Zinc-blende SiC is modelled by independent two-electron bonds, four per atom, each with coupling −Vs between a carbon hybrid at −Ds and a silicon hybrid at +Ds. At polarity a, these hold 1 + a and 1 − a electrons; b is 1 minus the polarity. Shifts vC, vS of the carbon and silicon levels make half the hybrid splitting xv = Ds + (vS − vC)/2, giving polarity f(xv), where f(x) = x/√(Vs² + x²). xa is the half-splitting giving polarity a, and Upar the U that makes this polarity self-consistent for reference counts 4. p0sym = f(Ds) is the bare polarity, and fp0sym is df/dx at x = Ds.
-/

open Real

namespace HubbardDoubleCountingAndScreeningOf

/-- The derivative of an atom's charge penalty with respect to its electron count qa is the level shift Us(qa − qb). -/
theorem penalty_derivative_eq_level_shift (Us qa qb : ℝ) (hUs : 0 < Us) :
    deriv (fun qa ↦ Us / 2 * (qa - qb) ^ 2) qa = Us * (qa - qb) := by
  have hder : HasDerivAt (fun qa ↦ Us / 2 * (qa - qb) ^ 2) _ qa :=
    (((hasDerivAt_id' _).sub_const qb).fun_pow 2).const_mul (Us / 2)
  rw [hder.deriv]
  ring

/-- An atom's Hubbard contribution to the band energy, Us·qa·(qa − qb), minus its charge penalty equals the double-counting term (Us/2)(qa² − qb²). -/
theorem band_term_minus_penalty_eq_double_counting (Us qa qb : ℝ) (hUs : 0 < Us) :
    Us * qa * (qa - qb) - Us / 2 * (qa - qb) ^ 2 = Us / 2 * (qa ^ 2 - qb ^ 2) := by
  ring

/-- An atom's double-counting term equals its charge penalty plus Us·qb·(qa − qb), a term linear in the excess charge. -/
theorem double_counting_eq_penalty_plus_linear_term (Us qa qb : ℝ) (hUs : 0 < Us) :
    Us / 2 * (qa ^ 2 - qb ^ 2) = Us / 2 * (qa - qb) ^ 2 + Us * qb * (qa - qb) := by
  ring

/-- With Upar = Ds/(4a) − Vs/(4√(1 − a²)) and xa = Vs·a/√(1 − a²), the self-consistency condition of the bond, 4·Upar·a + xa = Ds, holds. -/
theorem parametric_hubbard_u_satisfies_self_consistency (Vs Ds a Upar xa : ℝ) (hVs : 0 < Vs) (hDs : 0 < Ds) (ha : 0 < a)
    (hne : 4 * √(1 - a ^ 2) ≠ 0) (hne1 : √(1 - a ^ 2) ≠ 0)
    (eUpar : Upar = Ds / (4 * a) - Vs / (4 * √(1 - a ^ 2)))
    (exa : xa = Vs * a / √(1 - a ^ 2)) :
    4 * Upar * a + xa = Ds := by
  subst exa eUpar
  field_simp
  ring

/-- With 4(1 + a) electrons on carbon, 4(1 − a) on silicon and reference counts of 4, the double-counting term per formula unit is 16·Us·a². -/
theorem double_counting_per_formula_unit (Us a : ℝ) (hUs : 0 < Us) (ha : 0 < a) :
    Us / 2 * (16 * (1 + a) ^ 2 + 16 * (1 - a) ^ 2 - 32) = 16 * Us * a ^ 2 := by
  ring

/-- The derivative of the carbon electron count 4 + 4f(xv) with respect to the carbon level shift vC is −2Vs²/(Vs² + xv²)^(3/2). -/
theorem carbon_charge_response_to_carbon_shift (Vs Ds vC vS xv : ℝ) (hVs : 0 < Vs) (hDs : 0 < Ds)
    (hne : √(Vs ^ 2 + (Ds + (vS - vC) / 2) ^ 2) ≠ 0) (hne1 : (√(Vs ^ 2 + xv ^ 2)) ^ 3 ≠ 0)
    (exv : xv = Ds + (vS - vC) / 2) :
    deriv (fun vC ↦ 4 + 4 * (Ds + (vS - vC) / 2) / √(Vs ^ 2 + (Ds + (vS - vC) / 2) ^ 2)) vC = (-2) * Vs ^ 2 / (√(Vs ^ 2 + xv ^ 2)) ^ 3 := by
  subst exv
  have hder : HasDerivAt (fun vC ↦ 4 + 4 * (Ds + (vS - vC) / 2) / √(Vs ^ 2 + (Ds + (vS - vC) / 2) ^ 2)) _ vC :=
    ((((((hasDerivAt_id' _).const_sub vS).div_const 2).const_add Ds).const_mul 4).fun_div (((((((hasDerivAt_id' _).const_sub vS).div_const 2).const_add Ds).fun_pow 2).const_add (Vs ^ 2)).sqrt (by positivity)) hne).const_add 4
  rw [hder.deriv]
  field_simp
  rw [Real.sq_sqrt (by positivity)]
  ring

/-- The derivative of the carbon electron count 4 + 4f(xv) with respect to the silicon level shift vS is +2Vs²/(Vs² + xv²)^(3/2). -/
theorem carbon_charge_response_to_silicon_shift (Vs Ds vC vS xv : ℝ) (hVs : 0 < Vs) (hDs : 0 < Ds)
    (hne : √(Vs ^ 2 + (Ds + (vS - vC) / 2) ^ 2) ≠ 0) (hne1 : (√(Vs ^ 2 + xv ^ 2)) ^ 3 ≠ 0)
    (exv : xv = Ds + (vS - vC) / 2) :
    deriv (fun vS ↦ 4 + 4 * (Ds + (vS - vC) / 2) / √(Vs ^ 2 + (Ds + (vS - vC) / 2) ^ 2)) vS = 2 * Vs ^ 2 / (√(Vs ^ 2 + xv ^ 2)) ^ 3 := by
  subst exv
  have hder : HasDerivAt (fun vS ↦ 4 + 4 * (Ds + (vS - vC) / 2) / √(Vs ^ 2 + (Ds + (vS - vC) / 2) ^ 2)) _ vS :=
    ((((((hasDerivAt_id' _).sub_const vC).div_const 2).const_add Ds).const_mul 4).fun_div (((((((hasDerivAt_id' _).sub_const vC).div_const 2).const_add Ds).fun_pow 2).const_add (Vs ^ 2)).sqrt (by positivity)) hne).const_add 4
  rw [hder.deriv]
  field_simp
  rw [Real.sq_sqrt (by positivity)]
  ring

/-- The derivative of the linear-response polarity p0sym/(1 + 4·Us·fp0sym) with respect to Us, at Us = 0, is −4·p0sym·fp0sym. -/
theorem linear_response_polarity_initial_slope (Vs Ds fp0sym p0sym : ℝ) (hVs : 0 < Vs) (hDs : 0 < Ds)
    (hne : 1 + 4 * 0 * (Vs ^ 2 / (√(Vs ^ 2 + Ds ^ 2)) ^ 3) ≠ 0)
    (efp0sym : fp0sym = Vs ^ 2 / (√(Vs ^ 2 + Ds ^ 2)) ^ 3)
    (ep0sym : p0sym = Ds / √(Vs ^ 2 + Ds ^ 2)) :
    deriv (fun Us ↦ Ds / √(Vs ^ 2 + Ds ^ 2) / (1 + 4 * Us * (Vs ^ 2 / (√(Vs ^ 2 + Ds ^ 2)) ^ 3))) 0 = (-4) * p0sym * fp0sym := by
  subst ep0sym efp0sym
  have hder : HasDerivAt (fun Us ↦ Ds / √(Vs ^ 2 + Ds ^ 2) / (1 + 4 * Us * (Vs ^ 2 / (√(Vs ^ 2 + Ds ^ 2)) ^ 3))) _ 0 :=
    (hasDerivAt_const _ (Ds / √(Vs ^ 2 + Ds ^ 2))).fun_div ((((hasDerivAt_id' _).const_mul 4).mul_const (Vs ^ 2 / (√(Vs ^ 2 + Ds ^ 2)) ^ 3)).const_add 1) (by positivity)
  rw [hder.deriv]
  ring

/-- The half-splitting that gives polarity 1 − b, namely Vs(1 − b)/√(1 − (1 − b)²), equals Vs(1 − b)/√(b(2 − b)). -/
theorem half_splitting_in_terms_of_polarity_deficit (Vs b : ℝ) (hVs : 0 < Vs) (hb : 0 < b) (hne : √(1 - (1 - b) ^ 2) ≠ 0)
    (hne1 : √(b * (2 - b)) ≠ 0) :
    Vs * (1 - b) / √(1 - (1 - b) ^ 2) = Vs * (1 - b) / √(b * (2 - b)) := by
  ring

end HubbardDoubleCountingAndScreeningOf
